import Mathlib

/-!
# Approximate growth integral for field-driven oxidation of silicon

A negatively biased tip oxidises a silicon surface in humid air. The bias of magnitude V drops entirely across a flat oxide free of space charge, and the field lowers the barrier for hopping anions of charge −q. Reverse hops are neglected. The total oxide thickness x then grows at a rate proportional to exp(H/x), where H = qaV/(kT) is a length, a the distance from ion site to barrier top, k the Boltzmann constant and T the temperature. The growth time is therefore proportional to the integral of exp(−H/x) over thickness from 0. For thicknesses much smaller than H, the trial function (x²/H)·exp(−H/x) approximates this integral.

P is the height of the oxide top above the surrounding unoxidised silicon. B = 1 − 1/b is the protruding fraction of the thickness, with b the ratio of oxide volume to consumed silicon volume, so the total thickness is P/B.
-/

open Real

namespace ApproximateGrowthIntegralForFieldDriven

/-- The derivative of the trial function (x²/H)·exp(−H/x) with respect to the total oxide thickness x is the integrand exp(−H/x) times the factor 1 + 2x/H. -/
theorem deriv_trial_function_wrt_thickness (x H : ℝ) (hx : 0 < x) (hH : 0 < H) :
    deriv (fun x ↦ x ^ 2 / H * exp ((-H) / x)) x = (1 + 2 * x / H) * exp ((-H) / x) := by
  have hder : HasDerivAt (fun x ↦ x ^ 2 / H * exp ((-H) / x)) _ x :=
    (((hasDerivAt_id' _).fun_pow 2).div_const H).fun_mul ((hasDerivAt_const _ (-H)).fun_div (hasDerivAt_id' _) (by positivity)).exp
  rw [hder.deriv]
  field_simp
  ring

/-- With the total thickness written as P/B, the derivative of the trial function with respect to the oxide height P is exp(−BH/P)/B times the factor 1 + 2P/(BH). -/
theorem deriv_trial_function_wrt_height (H B P : ℝ) (hH : 0 < H) (hB : 0 < B) (hP : 0 < P) :
    deriv (fun P ↦ (P / B) ^ 2 / H * exp ((-H) * B / P)) P = (1 + 2 * P / (B * H)) * exp ((-B) * H / P) / B := by
  have hder : HasDerivAt (fun P ↦ (P / B) ^ 2 / H * exp ((-H) * B / P)) _ P :=
    ((((hasDerivAt_id' _).div_const B).fun_pow 2).div_const H).fun_mul ((hasDerivAt_const _ ((-H) * B)).fun_div (hasDerivAt_id' _) (by positivity)).exp
  rw [hder.deriv]
  grind

end ApproximateGrowthIntegralForFieldDriven
